import Mathlib

/-!
# Shear on a bending imprint template above a thin resist layer

A viscous Newtonian resist fills the gap between a rigid wafer and an elastic template, without slip or inertia. A shallow, long thickness ripple levels out as template bending drives a lubrication flow.

Here m is the viscosity, Hs the local layer thickness, zz the height above the wafer, and G the pressure gradient ∂p/∂x along the layer. The pressure-driven velocity is −G·zz·(Hs − zz)/(2m).

The ripple has wavenumber q and amplitude decay rate gs. The mean layer thickness is h0s, and the template has thickness ds and bending stiffness Bs. Per unit deflection, the bending term in the plate equation is Bs·q⁴. As the template tilts, its lower face, ds/2 below the midplane, moves sideways and drags liquid along. The shear of this dragged flow contributes a term of magnitude m·ds²·q²·gs/(4·h0s) per unit deflection to the plate equation.
-/

open Real

namespace ShearOnABendingImprintTemplate

/-- For the parabolic pressure-driven velocity profile, the viscosity times the vertical velocity gradient at the template, zz = Hs, equals Hs·G/2. -/
theorem shear_stress_of_pressure_driven_flow_at_template (m Hs G : ℝ) (hm : 0 < m) (hHs : 0 < Hs) (hG : 0 < G) :
    m * deriv (fun zz ↦ (-G) / (2 * m) * zz * (Hs - zz)) Hs = Hs * G / 2 := by
  have hder : HasDerivAt (fun zz ↦ (-G) / (2 * m) * zz * (Hs - zz)) _ Hs :=
    ((hasDerivAt_id' _).const_mul ((-G) / (2 * m))).fun_mul ((hasDerivAt_id' _).const_sub Hs)
  rw [hder.deriv]
  field_simp
  ring

/-- If the decay rate is gs = Bs·h0s³·q⁶/(12m), the ratio of the dragged-flow shear term to the bending term equals ε²/3, where ε = q²·h0s·ds/4. -/
theorem dragged_flow_shear_to_bending_ratio (q Bs h0s m ds gs : ℝ) (hq : 0 < q) (hBs : 0 < Bs) (hh0s : 0 < h0s) (hm : 0 < m)
    (hds : 0 < ds) (egs : gs = Bs * h0s ^ 3 * q ^ 6 / (12 * m)) :
    m * ds ^ 2 * q ^ 2 * gs / (4 * h0s) / (Bs * q ^ 4) = (q ^ 2 * h0s * ds / 4) ^ 2 / 3 := by
  subst egs
  field_simp
  ring

end ShearOnABendingImprintTemplate
